import Mathlib

/-!
# Path lengths for isotropic film growth over a resist wall

A film grows from a flat starting plane beside a resist wall and, once it is higher than the wall, spreads over the top. Every exposed film surface receives a saturating dose in each cycle, and growth reaches equally far in all directions along paths that enter neither resist nor substrate. The resist keeps its shape, and no film nucleates on it. The film reaches a point when its height on the open growth area equals the length of the shortest allowed path to that point.

The point above the resist has the horizontal distance x from the left side face of the wall and the height y above the starting plane. A path from the left climbs vertically along x = 0 to the height s, then runs straight to the point. Its length is s + √(x² + (y − s)²). The height of the resist is b, and the path over its top edge has s = b.
-/

open Real

namespace PathLengthsForIsotropicFilmGrowth

/-- The length of the path that climbs to the height s and then runs straight to the point (x, y) has the derivative 1 − (y − s)/√(x² + (y − s)²) with respect to s. -/
theorem deriv_path_length_wrt_entry_height (x y s : ℝ) (hx : 0 < x) (hy : 0 < y) (hs : 0 < s) (hne : √(x ^ 2 + (y - s) ^ 2) ≠ 0) :
    deriv (fun s ↦ s + √(x ^ 2 + (y - s) ^ 2)) s = 1 - (y - s) / √(x ^ 2 + (y - s) ^ 2) := by
  have hder : HasDerivAt (fun s ↦ s + √(x ^ 2 + (y - s) ^ 2)) _ s :=
    (hasDerivAt_id' _).fun_add (((((hasDerivAt_id' _).const_sub y).fun_pow 2).const_add (x ^ 2)).sqrt (by positivity))
  rw [hder.deriv]
  ring

/-- For the path over the top edge of the resist, the squared derivatives of the path length with respect to x and y add up to 1. The gradient of this length thus has magnitude 1. -/
theorem edge_path_length_gradient_sq_eq_one (x y b : ℝ) (hx : 0 < x) (hy : 0 < y) (hb : 0 < b) :
    (deriv (fun x ↦ b + √(x ^ 2 + (y - b) ^ 2)) x) ^ 2 + (deriv (fun y ↦ b + √(x ^ 2 + (y - b) ^ 2)) y) ^ 2 = 1 := by
  have hder1 : HasDerivAt (fun x ↦ b + √(x ^ 2 + (y - b) ^ 2)) _ x :=
    ((((hasDerivAt_id' _).fun_pow 2).add_const ((y - b) ^ 2)).sqrt (by positivity)).const_add b
  have hder2 : HasDerivAt (fun y ↦ b + √(x ^ 2 + (y - b) ^ 2)) _ y :=
    (((((hasDerivAt_id' _).sub_const b).fun_pow 2).const_add (x ^ 2)).sqrt (by positivity)).const_add b
  rw [hder1.deriv, hder2.deriv]
  field_simp
  rw [Real.sq_sqrt (by positivity)]
  ring

end PathLengthsForIsotropicFilmGrowth
